import Mathlib

/-!
# Surface composition of a sputtered binary alloy

Ions sputter an alloy of A and B, such as Ni–Pt. Ejected atoms come from a mixed surface layer with a fixed number of atoms per area and are replaced from the bulk. Yields are constant; nothing is redeposited or retained.

cs is the bulk atomic fraction of A. ga and gb are the yields of A and B per unit surface fraction, r = ga/gb and s = 1/r. The steady surface fraction of A is xs, also written xinv (in terms of s) and xst (in terms of ga and gb). p is the ion fluence divided by the layer's atoms per area, X the surface fraction of A at p, and gm = cs·gb + (1 − cs)·ga.

With diffusion below the layer, z is the depth below it, vv the recession speed, DD the constant interdiffusion coefficient, sx the surface fraction of A and prof its fraction at z.
-/

open Real

namespace SurfaceCompositionOfASputteredBinary

/-- At yield ratio r = 0, the derivative of the steady surface fraction of A with respect to r is −(1 − cs)/cs. -/
theorem deriv_surface_fraction_at_zero_yield_ratio (cs : ℝ) (hcs : 0 < cs) (hne : cs + 0 * (1 - cs) ≠ 0) :
    deriv (fun r ↦ cs / (cs + r * (1 - cs))) 0 = (-(1 - cs)) / cs := by
  have hder : HasDerivAt (fun r ↦ cs / (cs + r * (1 - cs))) _ 0 :=
    (hasDerivAt_const _ cs).fun_div (((hasDerivAt_id' _).mul_const (1 - cs)).const_add cs) (by positivity)
  rw [hder.deriv]
  field_simp
  ring

/-- Written in terms of the inverse yield ratio s, the steady surface fraction of A is cs·s/(cs·s + 1 − cs). -/
theorem surface_fraction_in_inverse_yield_ratio (cs s xinv : ℝ) (hcs : 0 < cs) (hs : 0 < s) (hne : cs * s + 1 - cs ≠ 0)
    (hne1 : cs + 1 / s * (1 - cs) ≠ 0) (exinv : xinv = cs * s / (cs * s + 1 - cs)) :
    cs / (cs + 1 / s * (1 - cs)) = xinv := by
  subst exinv
  grind

/-- At s = 0, the derivative of the steady surface fraction of A with respect to the inverse yield ratio s is the bulk ratio of A to B, cs/(1 − cs). -/
theorem deriv_surface_fraction_at_zero_inverse_yield_ratio (cs : ℝ) (hcs : 0 < cs) (hne : cs * 0 + 1 - cs ≠ 0) (hne1 : 1 - cs ≠ 0) :
    deriv (fun s ↦ cs * s / (cs * s + 1 - cs)) 0 = cs / (1 - cs) := by
  have hder : HasDerivAt (fun s ↦ cs * s / (cs * s + 1 - cs)) _ 0 :=
    ((hasDerivAt_id' _).const_mul cs).fun_div ((((hasDerivAt_id' _).const_mul cs).add_const 1).sub_const cs) (by positivity)
  rw [hder.deriv]
  field_simp
  ring

/-- At equal yields, r = 1, the derivative of the steady surface fraction of A with respect to r is −cs·(1 − cs). -/
theorem deriv_surface_fraction_at_equal_yields (cs : ℝ) (hcs : 0 < cs) (hne : cs + 1 * (1 - cs) ≠ 0) :
    deriv (fun r ↦ cs / (cs + r * (1 - cs))) 1 = (-cs) * (1 - cs) := by
  have hder : HasDerivAt (fun r ↦ cs / (cs + r * (1 - cs))) _ 1 :=
    (hasDerivAt_const _ cs).fun_div (((hasDerivAt_id' _).mul_const (1 - cs)).const_add cs) (by positivity)
  rw [hder.deriv]
  ring

/-- If the steady surface fraction of A is approximated by cs·(1 − (1 − cs)(r − 1)), the relative error is exactly −((1 − cs)(r − 1))². -/
theorem relative_error_of_near_equal_yield_approximation (cs r xs : ℝ) (hcs : 0 < cs) (hr : 0 < r) (hne : cs + r * (1 - cs) ≠ 0) (hne1 : xs ≠ 0)
    (exs : xs = cs / (cs + r * (1 - cs))) :
    cs * (1 - (1 - cs) * (r - 1)) / xs - 1 = -((1 - cs) * (r - 1)) ^ 2 := by
  subst exs
  field_simp
  ring

/-- The yield ratio r times the derivative of the steady surface fraction xs with respect to r equals −xs·(1 − xs). -/
theorem log_yield_ratio_sensitivity_of_surface_fraction (cs r xs : ℝ) (hcs : 0 < cs) (hr : 0 < r) (hne : cs + r * (1 - cs) ≠ 0)
    (exs : xs = cs / (cs + r * (1 - cs))) :
    r * deriv (fun r ↦ cs / (cs + r * (1 - cs))) r = (-xs) * (1 - xs) := by
  subst exs
  have hder : HasDerivAt (fun r ↦ cs / (cs + r * (1 - cs))) _ r :=
    (hasDerivAt_const _ cs).fun_div (((hasDerivAt_id' _).mul_const (1 - cs)).const_add cs) hne
  rw [hder.deriv]
  field_simp
  ring

/-- The surface fraction X that relaxes exponentially from cs towards xst satisfies the balance of the mixed layer: its derivative with respect to p is the supply of A from the bulk minus the loss of A by sputtering. -/
theorem exponential_relaxation_satisfies_surface_balance (cs ga gb p gm xst X : ℝ) (hcs : 0 < cs) (hga : 0 < ga) (hgb : 0 < gb) (hp : 0 < p)
    (hne : gm ≠ 0) (hne1 : cs * gb + (1 - cs) * ga ≠ 0) (egm : gm = cs * gb + (1 - cs) * ga)
    (exst : xst = cs * gb / gm) (eX : X = cs + (xst - cs) * (1 - exp ((-gm) * p))) :
    deriv (fun p ↦ cs + (cs * gb / (cs * gb + (1 - cs) * ga) - cs) * (1 - exp ((-(cs * gb + (1 - cs) * ga)) * p))) p = cs * (ga * X + gb * (1 - X)) - ga * X := by
  subst eX exst egm
  have hder : HasDerivAt (fun p ↦ cs + (cs * gb / (cs * gb + (1 - cs) * ga) - cs) * (1 - exp ((-(cs * gb + (1 - cs) * ga)) * p))) _ p :=
    ((((hasDerivAt_id' _).const_mul (-(cs * gb + (1 - cs) * ga))).exp.const_sub 1).const_mul (cs * gb / (cs * gb + (1 - cs) * ga) - cs)).const_add cs
  rw [hder.deriv]
  field_simp
  ring

/-- At the steady surface composition, the total sputtering yield is the harmonic mean of ga and gb, weighted with the bulk fractions of A and B. -/
theorem steady_total_yield_eq_harmonic_mean (cs ga gb gm xst : ℝ) (hcs : 0 < cs) (hga : 0 < ga) (hgb : 0 < gb) (hne : gm ≠ 0)
    (hne1 : cs / ga + (1 - cs) / gb ≠ 0) (egm : gm = cs * gb + (1 - cs) * ga)
    (exst : xst = cs * gb / gm) :
    ga * xst + gb * (1 - xst) = 1 / (cs / ga + (1 - cs) / gb) := by
  subst exst egm
  grind

/-- For the exponential depth profile with decay length DD/vv, the recession and diffusion terms of the flux of A add up to vv·cs at every depth z > 0. -/
theorem exponential_depth_profile_has_constant_flux (cs sx z vv DD prof : ℝ) (hcs : 0 < cs) (hsx : 0 < sx) (hz : 0 < z) (hvv : 0 < vv)
    (hDD : 0 < DD) (eprof : prof = cs + (sx - cs) * exp ((-vv) * z / DD)) :
    vv * prof + DD * deriv (fun z ↦ cs + (sx - cs) * exp ((-vv) * z / DD)) z = vv * cs := by
  subst eprof
  have hder : HasDerivAt (fun z ↦ cs + (sx - cs) * exp ((-vv) * z / DD)) _ z :=
    ((((hasDerivAt_id' _).const_mul (-vv)).div_const DD).exp.const_mul (sx - cs)).const_add cs
  rw [hder.deriv]
  field_simp
  ring

end SurfaceCompositionOfASputteredBinary
